import Mathlib

/-!
# Ge tracer diffusion in Si by vacancies and self-interstitials

Ge diffuses as an ideal tracer in a model Si crystal, through dilute vacancies and self-interstitials at equilibrium.

For a free vacancy walk on the diamond lattice, g is the mean number of visits to the starting site, including the initial one. Counting steps gives g − 1 for the mean number of visits to a given first neighbour of that site, and (4(g − 1) − g)/3 for a given second neighbour.

The tracer diffusivity is taken as the sum A1·exp(−b·H1) + A2·exp(−b·H2), with the vacancy term first and the interstitial term second. Here b = 1/(kT), with k Boltzmann's constant and T the temperature. H1 and H2 are the activation enthalpies, each a formation plus a migration enthalpy. A1 and A2 are the diffusivity prefactors, correlation factors included. All four are independent of temperature.
-/

open Real

namespace GeTracerDiffusionInSiBy

/-- The mean number of visits of the vacancy walk to its starting site exceeds that to a given second neighbour by 4/3. -/
theorem start_visits_sub_second_neighbour_visits (g : ℝ) (hg : 0 < g) :
    g - (4 * (g - 1) - g) / 3 = 4 / 3 := by
  ring

/-- The apparent activation enthalpy, minus the derivative of the logarithm of the tracer diffusivity with respect to 1/(kT), is the mean of the vacancy and interstitial activation enthalpies weighted by their contributions to the diffusivity. -/
theorem apparent_enthalpy_eq_weighted_mean (b H1 H2 A1 A2 : ℝ) (hb : 0 < b) (hH1 : 0 < H1) (hH2 : 0 < H2) (hA1 : 0 < A1)
    (hA2 : 0 < A2) :
    -deriv (fun b ↦ log (A1 * exp ((-b) * H1) + A2 * exp ((-b) * H2))) b = (H1 * A1 * exp ((-b) * H1) + H2 * A2 * exp ((-b) * H2)) / (A1 * exp ((-b) * H1) + A2 * exp ((-b) * H2)) := by
  have hder : HasDerivAt (fun b ↦ log (A1 * exp ((-b) * H1) + A2 * exp ((-b) * H2))) _ b :=
    ((((hasDerivAt_id' _).fun_neg.mul_const H1).exp.const_mul A1).fun_add (((hasDerivAt_id' _).fun_neg.mul_const H2).exp.const_mul A2)).log (by positivity)
  rw [hder.deriv]
  ring

end GeTracerDiffusionInSiBy
